import Mathlib

/-!
# Current in an electron probe limited by spherical aberration

An electron probe is limited by third-order spherical aberration with coefficient Cs. Rays uniformly fill an aperture of half-angle a; a ray of slope θ lands with signed displacement (Cs·θ² − z)·θ, the target lying z = zt·Cs·a² upstream of the Gaussian plane. Ip is the current and B the source image's peak brightness. With squared diameters defined as eight times the mean square radius, aberration contributes Y = k·Cs²·a⁶, with k fixed by the focus, and the source at least 3X, where X = 4·Ip/(3π²·B·a²). A Gaussian source image has brightness B·exp(−u²/(2s²)) at radius u. The symbol d is the diameter enclosing all rays. With gun-lens aberration, Cs = Co·(1 + g·w²), where Co is the objective's coefficient, w the source image's share of the squared probe diameter (added in quadrature), and g the gun's relative aberration strength.
-/

open Real

namespace CurrentInAnElectronProbeLimited

/-- For positive scaled defocus zt, the scaled displacement t³ − zt·t, with t = θ/a, takes the value −2·(√(zt/3))³ at t = √(zt/3). -/
theorem scaled_displacement_at_slope_sqrt_third_of_defocus (zt : ℝ) (hzt : 0 < zt) :
    (√(zt / 3)) ^ 3 - zt * √(zt / 3) = (-2) * (√(zt / 3)) ^ 3 := by
  field_simp
  rw [Real.sq_sqrt (by positivity)]
  ring

/-- At the defocus z = (3/4)·Cs·a², twice the signed displacement of the marginal ray, of slope a, is Cs·a³/2. -/
theorem twice_marginal_ray_displacement_at_three_quarters_defocus (a Cs : ℝ) (ha : 0 < a) (hCs : 0 < Cs) :
    2 * ((Cs * a ^ 2 - 3 / 4 * Cs * a ^ 2) * a) = Cs * a ^ 3 / 2 := by
  ring

/-- At the defocus z = (3/4)·Cs·a², twice the signed displacement of the ray of slope a/2 is −Cs·a³/2. -/
theorem twice_half_aperture_ray_displacement_at_three_quarters_defocus (a Cs : ℝ) (ha : 0 < a) (hCs : 0 < Cs) :
    2 * ((Cs * (a / 2) ^ 2 - 3 / 4 * Cs * a ^ 2) * (a / 2)) = (-Cs) * a ^ 3 / 2 := by
  ring

/-- The focus factor k = 2 − (16/3)·zt + 4·zt² of the aberration's second moment equals 2/9 + 4·(zt − 2/3)². -/
theorem focus_factor_completed_square (zt : ℝ) (hzt : 0 < zt) :
    2 - 16 / 3 * zt + 4 * zt ^ 2 = 2 / 9 + 4 * (zt - 2 / 3) ^ 2 := by
  ring

/-- The product X³·Y of the cubed source term and the aberration term equals k·Cs²·(4·Ip/(3π²·B))³, which does not contain the aperture angle. -/
theorem aperture_cancels_from_source_cubed_times_aberration (a B Cs k Ip : ℝ) (ha : 0 < a) (hB : 0 < B) (hCs : 0 < Cs) (hk : 0 < k) (hIp : 0 < Ip) :
    (4 * Ip / (3 * π ^ 2 * B * a ^ 2)) ^ 3 * k * Cs ^ 2 * a ^ 6 = k * Cs ^ 2 * (4 * Ip / (3 * π ^ 2 * B)) ^ 3 := by
  field_simp

/-- For the source term X and the aberration term Y, the difference (3X + Y)⁴ − 256·X³·Y factors as (X − Y)²·(81X² + 14XY + Y²). -/
theorem sum_fourth_power_minus_product_factorization (X Y : ℝ) (hX : 0 < X) (hY : 0 < Y) :
    (3 * X + Y) ^ 4 - 256 * X ^ 3 * Y = (X - Y) ^ 2 * (81 * X ^ 2 + 14 * X * Y + Y ^ 2) := by
  ring

/-- With the current Ip = 2π²·a²·s²·B of a Gaussian source image inserted, 8·Ip/(π²·B·a²) equals eight times that image's mean square radius 2s². -/
theorem gaussian_source_squared_diameter_from_current (a B s : ℝ) (ha : 0 < a) (hB : 0 < B) (hs : 0 < s) :
    8 * (2 * π ^ 2 * a ^ 2 * s ^ 2 * B) / (π ^ 2 * B * a ^ 2) = 8 * 2 * s ^ 2 := by
  field_simp

/-- At fixed enclosing diameter d and fixed Cs, the product a·d − Cs·a⁴/2 of the aperture angle and the source image diameter d − Cs·a³/2 has the derivative d − 2·Cs·a³ with respect to a. -/
theorem deriv_aperture_times_source_diameter_at_fixed_enclosing_diameter (a d Cs : ℝ) (ha : 0 < a) (hd : 0 < d) (hCs : 0 < Cs) :
    deriv (fun a ↦ a * d - Cs * a ^ 4 / 2) a = d - 2 * Cs * a ^ 3 := by
  have hder : HasDerivAt (fun a ↦ a * d - Cs * a ^ 4 / 2) _ a :=
    ((hasDerivAt_id' _).mul_const d).fun_sub ((((hasDerivAt_id' _).fun_pow 4).const_mul Cs).div_const 2)
  rw [hder.deriv]
  ring

/-- For g > 0, the source share w = 3/(2 + √(4 + 3g)) satisfies 4w + g·w² = 3, the equation for a stationary current with gun-lens aberration. -/
theorem source_share_solves_stationarity_equation_with_gun_aberration (g : ℝ) (hg : 0 < g) :
    4 * (3 / (2 + √(4 + 3 * g))) + g * (3 / (2 + √(4 + 3 * g))) ^ 2 = 3 := by
  grind

end CurrentInAnElectronProbeLimited
